import Mathlib

/-!
# Two electrons near triple coalescence: identities for the cusp conditions and angular averages

Two electrons in a singlet S state move around a fixed nucleus at the origin. Their positions are (x1,y1,z1) and (x2,y2,z2), with scalar product Pdot, lengths r1, r2 and separation u. cosA and cosB are the cosines of the angles that their difference (first minus second) makes with the first and second position. For power-series trial functions with both Kato cusps, the local energy at triple coalescence depends on direction through gfun = cosA−cosB.

The trial function's logarithm has the quadratic part c1(r1²+r2²) + c2·r1·r2 + c3(r1+r2)u + c4·u²; ra, rb, uu stand for r1, r2, u.

For angular averages, t is the smaller of r1, r2 divided by the larger, um is u divided by the larger, mm is the cosine of the angle between the positions, y is a substitution variable, and dd = (1−t)²/(2t).
-/

open Real

namespace TwoElectronsNearTripleCoalescenceIdentities

/-- For positive coefficients and rb > 0, the partial derivative of the quadratic part with respect to r1, taken at r1 = 0 with r2 = u = rb held fixed, is (c2 + c3)·rb. -/
theorem quadratic_part_derivative_at_electron_nucleus_coalescence (c1 c2 c3 c4 rb : ℝ) (hc1 : 0 < c1) (hc2 : 0 < c2) (hc3 : 0 < c3) (hc4 : 0 < c4)
    (hrb : 0 < rb) :
    deriv (fun ra ↦ c1 * (ra ^ 2 + rb ^ 2) + c2 * ra * rb + c3 * (ra + rb) * rb + c4 * rb ^ 2) 0 = (c2 + c3) * rb := by
  have hder : HasDerivAt (fun ra ↦ c1 * (ra ^ 2 + rb ^ 2) + c2 * ra * rb + c3 * (ra + rb) * rb + c4 * rb ^ 2) _ 0 :=
    ((((((hasDerivAt_id' _).fun_pow 2).add_const (rb ^ 2)).const_mul c1).fun_add (((hasDerivAt_id' _).const_mul c2).mul_const rb)).fun_add ((((hasDerivAt_id' _).add_const rb).const_mul c3).mul_const rb)).add_const (c4 * rb ^ 2)
  rw [hder.deriv]
  ring

/-- For positive coefficients and ra > 0, the partial derivative of the quadratic part with respect to u, taken at u = 0 with r1 = r2 = ra held fixed, is 2·c3·ra. -/
theorem quadratic_part_derivative_at_electron_electron_coalescence (c1 c2 c3 c4 ra : ℝ) (hc1 : 0 < c1) (hc2 : 0 < c2) (hc3 : 0 < c3) (hc4 : 0 < c4)
    (hra : 0 < ra) :
    deriv (fun uu ↦ c1 * (ra ^ 2 + ra ^ 2) + c2 * ra * ra + c3 * (ra + ra) * uu + c4 * uu ^ 2) 0 = 2 * c3 * ra := by
  have hder : HasDerivAt (fun uu ↦ c1 * (ra ^ 2 + ra ^ 2) + c2 * ra * ra + c3 * (ra + ra) * uu + c4 * uu ^ 2) _ 0 :=
    (((hasDerivAt_id' _).const_mul (c3 * (ra + ra))).const_add (c1 * (ra ^ 2 + ra ^ 2) + c2 * ra * ra)).fun_add (((hasDerivAt_id' _).fun_pow 2).const_mul c4)
  rw [hder.deriv]
  ring

/-- For two distinct electron positions with positive Cartesian components, gfun = cosA − cosB equals (r1 + r2)(1 − cos θ)/u, where cos θ = Pdot/(r1·r2) is the cosine of the angle between the positions. -/
theorem cusp_cross_term_in_distances_and_angle (x1 y1 z1 x2 y2 z2 Pdot r1 u cosA r2 cosB gfun : ℝ) (hx1 : 0 < x1) (hy1 : 0 < y1)
    (hz1 : 0 < z1) (hx2 : 0 < x2) (hy2 : 0 < y2) (hz2 : 0 < z2) (hne : u * r1 ≠ 0)
    (hne1 : u * r2 ≠ 0) (hne2 : u ≠ 0) (ePdot : Pdot = x1 * x2 + y1 * y2 + z1 * z2)
    (er1 : r1 = √(x1 ^ 2 + y1 ^ 2 + z1 ^ 2))
    (eu : u = √((x1 - x2) ^ 2 + (y1 - y2) ^ 2 + (z1 - z2) ^ 2))
    (ecosA : cosA = ((x1 - x2) * x1 + (y1 - y2) * y1 + (z1 - z2) * z1) / (u * r1))
    (er2 : r2 = √(x2 ^ 2 + y2 ^ 2 + z2 ^ 2))
    (ecosB : cosB = ((x1 - x2) * x2 + (y1 - y2) * y2 + (z1 - z2) * z2) / (u * r2))
    (egfun : gfun = cosA - cosB) :
    gfun = (r1 + r2) * (1 - Pdot / (r1 * r2)) / u := by
  subst egfun ecosB er2 ecosA eu er1 ePdot
  grind

/-- For t > 0, the substitution mm = −y + t(1 − y²)/2, um = 1 + t·y satisfies the law of cosines for the scaled electron separation, um² = 1 + t² − 2t·mm. -/
theorem substitution_satisfies_law_of_cosines (t y mm um : ℝ) (ht : 0 < t) (emm : mm = (-y) + t * (1 - y ^ 2) / 2)
    (eum : um = 1 + t * y) :
    um ^ 2 = 1 + t ^ 2 - 2 * t * mm := by
  subst eum emm
  ring

/-- For dd > 0, the expression x²/2 − dd·x + dd²·ln(1 + x/dd) changes by 2 − 2·dd + dd²·ln(1 + 2/dd) from x = 0 to x = 2. These endpoints are those of x = 1 − mm in the angular average of gfun². -/
theorem endpoint_difference_for_mean_square_cross_term (dd : ℝ) (hdd : 0 < dd) :
    2 ^ 2 / 2 - dd * 2 + dd ^ 2 * log (1 + 2 / dd) - (0 ^ 2 / 2 - dd * 0 + dd ^ 2 * log (1 + 0 / dd)) = 2 - 2 * dd + dd ^ 2 * log (1 + 2 / dd) := by
  simp
  ring

end TwoElectronsNearTripleCoalescenceIdentities
